import Mathlib

/-!
# Mound growth in epitaxy: fastest-growing wavenumber and Arrhenius slope of the thickness limit

A crystal surface grows at uniform deposition rate Fs. Adatoms cannot cross descending steps, giving an uphill current, regularized by a small crossover slope s0. Curvature drives a smoothing current with coefficient Ks. For slopes far below s0, a height mode of wavenumber q grows at the rate σ(q) = Fs·q²/(2·s0²) − Ks·q⁴.

Epitaxy is assumed to break down at a fixed critical rms slope. Under a scaling hypothesis for mound steepening, the thickness limit is proportional to the smoothing coefficient divided by the deposition rate. For thermally activated smoothing with activation energy Es, the limit at fixed deposition rate then has the form Ks·exp(−b·Es), where b = 1/(k_B·T), with T the temperature and k_B Boltzmann's constant. In this expression, used in the second theorem, Ks instead denotes the temperature-independent prefactor of the thickness limit.
-/

open Real

namespace MoundGrowthInEpitaxyFastestGrowing

/-- At q = √(Fs/Ks)/(2·s0), the uphill term Fs·q²/(2·s0²) and the smoothing term Ks·q⁴ have equal derivatives with respect to q, so the growth rate σ is stationary there. -/
theorem growth_rate_terms_have_equal_derivatives_at_fastest_wavenumber (Fs Ks s0 : ℝ) (hFs : 0 < Fs) (hKs : 0 < Ks) (hs0 : 0 < s0) :
    deriv (fun q ↦ Fs * q ^ 2 / (2 * s0 ^ 2)) (√(Fs / Ks) / (2 * s0)) = deriv (fun q ↦ Ks * q ^ 4) (√(Fs / Ks) / (2 * s0)) := by
  have hder1 : HasDerivAt (fun q ↦ Fs * q ^ 2 / (2 * s0 ^ 2)) _ (√(Fs / Ks) / (2 * s0)) :=
    (((hasDerivAt_id' _).fun_pow 2).const_mul Fs).div_const (2 * s0 ^ 2)
  have hder2 : HasDerivAt (fun q ↦ Ks * q ^ 4) _ (√(Fs / Ks) / (2 * s0)) :=
    ((hasDerivAt_id' _).fun_pow 4).const_mul Ks
  rw [hder1.deriv, hder2.deriv]
  grind

/-- For a thickness limit of the form Ks·exp(−b·Es), the derivative of its natural logarithm with respect to b = 1/(k_B·T) is −Es. -/
theorem arrhenius_slope_eq_neg_activation_energy (Ks b Es : ℝ) (hKs : 0 < Ks) (hb : 0 < b) (hEs : 0 < Es) :
    deriv (fun b ↦ log (Ks * exp ((-b) * Es))) b = -Es := by
  have hder : HasDerivAt (fun b ↦ log (Ks * exp ((-b) * Es))) _ b :=
    (((hasDerivAt_id' _).fun_neg.mul_const Es).exp.const_mul Ks).log (by positivity)
  rw [hder.deriv]
  field_simp

end MoundGrowthInEpitaxyFastestGrowing
